import Mathlib

/-!
# Depletion depth of the source extension in a double-gate silicon fin

A silicon fin (width W, permittivity ε_s) lies between two equipotential gates, behind charge-free insulators (thickness t, permittivity ε_i). Its long channel is charge-free, the potential is uniform across the width, and no flux leaves through top or bottom. An abruptly ending n-type source extension with uniform, fully ionised donor density N adjoins the channel; it has no side-wall flux and is field-free beyond its electron-free depleted part.

Here lam is the scale length √(ε_s·W·t/(2ε_i)); b = qN/ε_s, with q the elementary charge, is the field gradient in the depleted part; Sx is the total potential drop from neutral extension to deep channel. All three are positive. Continuity of potential and field at the channel entrance gives the extension's depletion depth, dsol = √(lam² + 2·Sx/b) − lam, which the theorems take as a premise and differentiate.
-/

open Real

namespace DepletionDepthOfTheSourceExtension

/-- At fixed total drop Sx and scale length lam, the logarithmic derivative of the depletion depth with respect to b, which is proportional to the doping, is (b/dsol)·∂dsol/∂b = −(dsol + 2·lam)/(2·(dsol + lam)). -/
theorem depletion_depth_log_derivative_in_doping (lam b Sx dsol : ℝ) (hlam : 0 < lam) (hb : 0 < b) (hSx : 0 < Sx) (hne : dsol ≠ 0)
    (hne1 : 2 * (dsol + lam) ≠ 0) (edsol : dsol = √(lam ^ 2 + 2 * Sx / b) - lam) :
    b * deriv (fun b ↦ √(lam ^ 2 + 2 * Sx / b) - lam) b / dsol = (-(dsol + 2 * lam)) / (2 * (dsol + lam)) := by
  subst edsol
  have hder : HasDerivAt (fun b ↦ √(lam ^ 2 + 2 * Sx / b) - lam) _ b :=
    ((((hasDerivAt_const _ (2 * Sx)).fun_div (hasDerivAt_id' _) (by positivity)).const_add (lam ^ 2)).sqrt (by positivity)).sub_const lam
  rw [hder.deriv]
  grind

/-- At fixed doping parameter b and scale length lam, the derivative of the depletion depth with respect to the total potential drop Sx is 1/(b·(dsol + lam)). -/
theorem depletion_depth_derivative_in_total_drop (lam b Sx dsol : ℝ) (hlam : 0 < lam) (hb : 0 < b) (hSx : 0 < Sx)
    (hne : b * (dsol + lam) ≠ 0) (edsol : dsol = √(lam ^ 2 + 2 * Sx / b) - lam) :
    deriv (fun Sx ↦ √(lam ^ 2 + 2 * Sx / b) - lam) Sx = 1 / (b * (dsol + lam)) := by
  subst edsol
  have hder : HasDerivAt (fun Sx ↦ √(lam ^ 2 + 2 * Sx / b) - lam) _ Sx :=
    (((((hasDerivAt_id' _).const_mul 2).div_const b).const_add (lam ^ 2)).sqrt (by positivity)).sub_const lam
  rw [hder.deriv]
  ring

end DepletionDepthOfTheSourceExtension
